import Mathlib

/-!
# Low-energy photon–photon scattering: helicity average and a Mandelstam identity

Two photons scatter through one electron loop at energies far below the electron mass m (ħ = c = 1; α is the fine-structure constant). In the centre-of-mass frame, w is the energy of one photon and z = cos θ, with θ the scattering angle. The Mandelstam variables s, t, u are sM = 4w², tM = −2w²(1 − z), uM = −2w²(1 + z), and SS = s² + t² + u². The Euler–Heisenberg helicity amplitudes are taken as given: up to phases, 11s², 11t², 11u² and −3·SS, times α²/(45m⁴), each occurring twice by parity. The unpolarised differential cross section is ⟨|M|²⟩/(64π²s), averaged over initial and summed over final helicities. The leading correction involves s⁵ + t⁵ + u⁵, with s + t + u = 0. For 0 < θ < π, the numbers p, q, r can be read as −t, −u, −s.
-/

open Real

namespace LowEnergyPhotonPhotonScatteringHelicity

/-- With the common factor α⁴/m⁸ left out, the helicity average of the squared amplitudes, (121(s⁴ + t⁴ + u⁴) + 9·SS²)/(2·45²), divided by 64π²s equals 139 w⁶(3 + cos²θ)²/(180π)² for photon energy w > 0. -/
theorem helicity_average_gives_unpolarised_cross_section (w z sM tM uM SS : ℝ) (hw : 0 < w) (esM : sM = 4 * w ^ 2)
    (etM : tM = (-2) * w ^ 2 * (1 - z)) (euM : uM = (-2) * w ^ 2 * (1 + z))
    (eSS : SS = sM ^ 2 + tM ^ 2 + uM ^ 2) :
    (121 * (sM ^ 4 + tM ^ 4 + uM ^ 4) + 9 * SS ^ 2) / (2 * 45 ^ 2) / (64 * π ^ 2 * sM) = 139 * w ^ 6 * (3 + z ^ 2) ^ 2 / (180 * π) ^ 2 := by
  subst eSS euM etM esM
  field_simp
  ring

/-- For positive p and q and r = −p − q, p⁵ + q⁵ + r⁵ = (5/2)pqr(p² + q² + r²). With p = −t, q = −u, r = −s, this is the Mandelstam identity s⁵ + t⁵ + u⁵ = (5/2)stu(s² + t² + u²). -/
theorem fifth_power_sum_of_variables_with_zero_sum (p q r : ℝ) (hp : 0 < p) (hq : 0 < q) (er : r = (-p) - q) :
    p ^ 5 + q ^ 5 + r ^ 5 = 5 / 2 * p * q * r * (p ^ 2 + q ^ 2 + r ^ 2) := by
  subst er
  ring

end LowEnergyPhotonPhotonScatteringHelicity
